import Mathlib

/-!
# Temperature matching at the side wall of a metallic current domain

In a switching-oxide film, a wall parallel to a uniform electric field separates metal (T > Tc, left) from insulator (T < Tc, right) and moves with constant velocity v along its normal x. The electrical conductivity takes two values. Both states share the heat capacity, thermal conductivity K and substrate heat-loss coefficient H per volume; there is no latent heat or hysteresis. Far from the wall, Joule heating balances cooling at Tm (metal) and Ti (insulator).

The scaled temperature is θ = (T − Ti)/(Tm − Ti), and xi = (x − vt)/√(K/H) is the scaled distance from the wall. With z = (Tm − Tc)/(Tm − Ti) between 0 and 1, the symbol g = √[z/(1 − z)] is the insulator's spatial decay rate, so z = g²/(1 + g²). The profiles, taken as given, are θ = 1 − z·exp(xi/g) in the metal and θ = (1 − z)·exp(−g·xi) in the insulator.
-/

open Real

namespace TemperatureMatchingAtTheSideWall

/-- For every g > 0, the scaled temperature profiles of the metal and the insulator take the same value at the wall, xi = 0. -/
theorem temperature_profiles_agree_at_wall (g : ℝ) (hg : 0 < g) :
    1 - g ^ 2 / (1 + g ^ 2) * exp (0 / g) = (1 - g ^ 2 / (1 + g ^ 2)) * exp ((-g) * 0) := by
  norm_num

/-- For every g > 0, the scaled temperature profiles of the metal and the insulator have the same derivative with respect to xi at the wall, xi = 0. -/
theorem temperature_slopes_agree_at_wall (g : ℝ) (hg : 0 < g) :
    deriv (fun xi ↦ 1 - g ^ 2 / (1 + g ^ 2) * exp (xi / g)) 0 = deriv (fun xi ↦ (1 - g ^ 2 / (1 + g ^ 2)) * exp ((-g) * xi)) 0 := by
  have hder1 : HasDerivAt (fun xi ↦ 1 - g ^ 2 / (1 + g ^ 2) * exp (xi / g)) _ 0 :=
    (((hasDerivAt_id' _).div_const g).exp.const_mul (g ^ 2 / (1 + g ^ 2))).const_sub 1
  have hder2 : HasDerivAt (fun xi ↦ (1 - g ^ 2 / (1 + g ^ 2)) * exp ((-g) * xi)) _ 0 :=
    ((hasDerivAt_id' _).const_mul (-g)).exp.const_mul (1 - g ^ 2 / (1 + g ^ 2))
  rw [hder1.deriv, hder2.deriv]
  field_simp
  ring

end TemperatureMatchingAtTheSideWall
